import Mathlib

/-!
# Deuterium trapping at acceptors in Al-doped 4H-SiC

Deuterium diffuses in Al-doped 4H-SiC, where each immobile acceptor binds at most one atom. Capture is diffusion-limited at spheres of radius a or Rs. Free deuterium has diffusivity d or Ds and concentration b (around a sphere: far away from it); r is the distance from the sphere's centre. The acceptor density is n or Ns, the release rate nus, and the equilibrium constant kk or Ks is the capture coefficient divided by the release rate.

Ls is the decay length of the trapped profile when few traps are filled. Xs is the depth of a sharp passivation front after time ts at free surface concentration Cs. es is the effective diffusivity of a small concentration step on a background with occupied acceptor fraction q. The formulas for Ds, Ks and Rs are premises; gs = Ds/(Ds − es).
-/

open Real

namespace DeuteriumTrappingAtAcceptorsInAl

/-- For the free concentration profile b(1 − a/r), the diffusive inflow through the surface of the capture sphere is 4πadb. -/
theorem inflow_into_capture_sphere (a d b : ℝ) (ha : 0 < a) (hd : 0 < d) (hb : 0 < b) :
    4 * π * a ^ 2 * d * deriv (fun r ↦ b * (1 - a / r)) a = 4 * π * a * d * b := by
  have hder : HasDerivAt (fun r ↦ b * (1 - a / r)) _ a :=
    (((hasDerivAt_const _ a).fun_div (hasDerivAt_id' _) (by positivity)).const_sub 1).const_mul b
  rw [hder.deriv]
  field_simp
  ring

/-- With the trapped concentration at its equilibrium value, the derivative of the total deuterium concentration with respect to the free concentration b is 1 + n·kk/(1 + kk·b)². -/
theorem deriv_total_concentration_wrt_free (b n kk : ℝ) (hb : 0 < b) (hn : 0 < n) (hkk : 0 < kk) :
    deriv (fun b ↦ b + n * kk * b / (1 + kk * b)) b = 1 + n * kk / (1 + kk * b) ^ 2 := by
  have hder : HasDerivAt (fun b ↦ b + n * kk * b / (1 + kk * b)) _ b :=
    (hasDerivAt_id' _).fun_add (((hasDerivAt_id' _).const_mul (n * kk)).fun_div (((hasDerivAt_id' _).const_mul kk).const_add 1) (by positivity))
  rw [hder.deriv]
  ring

/-- If the occupied fraction of the acceptors is kk·b/(1 + kk·b), the empty fraction is 1/(1 + kk·b). -/
theorem empty_acceptor_fraction_at_equilibrium (b kk : ℝ) (hb : 0 < b) (hkk : 0 < kk) :
    1 - kk * b / (1 + kk * b) = 1 / (1 + kk * b) := by
  field_simp
  ring

/-- The release rate 4π·Rs·Ds/Ks equals (1 − q)²·Ds·es/(Ls²(Ds − es)) when Rs, Ds and Ks are given by their formulas in the measured quantities. -/
theorem release_rate_from_diffusivities_and_decay_length (Ls Xs Ns Cs ts es q Ds Ks Rs nus : ℝ) (hLs : 0 < Ls) (hXs : 0 < Xs) (hNs : 0 < Ns)
    (hCs : 0 < Cs) (hts : 0 < ts) (hes : 0 < es) (hq : 0 < q) (hne : Ns * (1 - q) ^ 2 ≠ 0)
    (hne1 : Ks ≠ 0) (hne2 : Ls ^ 2 * (Ds - es) ≠ 0) (eDs : Ds = Ns * Xs ^ 2 / (2 * Cs * ts))
    (eKs : Ks = (Ds / es - 1) / (Ns * (1 - q) ^ 2)) (eRs : Rs = 1 / (4 * π * Ns * Ls ^ 2))
    (enus : nus = 4 * π * Rs * Ds / Ks) :
    nus = (1 - q) ^ 2 * Ds * es / (Ls ^ 2 * (Ds - es)) := by
  subst enus eRs eKs eDs
  field_simp

/-- With the other measured quantities held fixed, the relative change of the equilibrium constant per relative change of the front depth is 2gs, to first order. -/
theorem relative_sensitivity_of_equilibrium_constant_to_front_depth (Xs Ns Cs ts es q Ds Ks gs : ℝ) (hXs : 0 < Xs) (hNs : 0 < Ns) (hCs : 0 < Cs)
    (hts : 0 < ts) (hes : 0 < es) (hq : 0 < q) (hne : Ns * (1 - q) ^ 2 ≠ 0)
    (hne1 : Ds - es ≠ 0) (hne2 : Ks ≠ 0) (eDs : Ds = Ns * Xs ^ 2 / (2 * Cs * ts))
    (eKs : Ks = (Ds / es - 1) / (Ns * (1 - q) ^ 2)) (egs : gs = Ds / (Ds - es)) :
    Xs * deriv (fun Xs ↦ (Ns * Xs ^ 2 / (2 * Cs * ts) / es - 1) / (Ns * (1 - q) ^ 2)) Xs / Ks = 2 * gs := by
  subst egs eKs eDs
  have hder : HasDerivAt (fun Xs ↦ (Ns * Xs ^ 2 / (2 * Cs * ts) / es - 1) / (Ns * (1 - q) ^ 2)) _ Xs :=
    ((((((hasDerivAt_id' _).fun_pow 2).const_mul Ns).div_const (2 * Cs * ts)).div_const es).sub_const 1).div_const (Ns * (1 - q) ^ 2)
  rw [hder.deriv]
  grind

/-- With the other measured quantities held fixed, the relative change of the equilibrium constant per absolute change of the occupied fraction q is 2/(1 − q), to first order. -/
theorem relative_sensitivity_of_equilibrium_constant_to_occupied_fraction (Xs Ns Cs ts es q Ds Ks : ℝ) (hXs : 0 < Xs) (hNs : 0 < Ns) (hCs : 0 < Cs) (hts : 0 < ts)
    (hes : 0 < es) (hq : 0 < q) (hne : Ns * (1 - q) ^ 2 ≠ 0) (hne1 : Ks ≠ 0)
    (hne2 : 1 - q ≠ 0) (eDs : Ds = Ns * Xs ^ 2 / (2 * Cs * ts))
    (eKs : Ks = (Ds / es - 1) / (Ns * (1 - q) ^ 2)) :
    deriv (fun q ↦ (Ns * Xs ^ 2 / (2 * Cs * ts) / es - 1) / (Ns * (1 - q) ^ 2)) q / Ks = 2 / (1 - q) := by
  subst eKs eDs
  have hder : HasDerivAt (fun q ↦ (Ns * Xs ^ 2 / (2 * Cs * ts) / es - 1) / (Ns * (1 - q) ^ 2)) _ q :=
    (hasDerivAt_const _ (Ns * Xs ^ 2 / (2 * Cs * ts) / es - 1)).fun_div ((((hasDerivAt_id' _).const_sub 1).fun_pow 2).const_mul Ns) hne
  rw [hder.deriv]
  grind

end DeuteriumTrappingAtAcceptorsInAl
